import Mathlib

/-!
# Steady and quasi-equilibrium coverage in adsorption with reaction

Gas molecules at constant pressure adsorb on equivalent surface sites, each holding at most one molecule. A held molecule either desorbs or reacts irreversibly, and both free its site. The rate constants do not depend on coverage, the fraction of sites that hold a molecule.

Here a is the adsorption rate per free site, d the desorption rate constant and r the reaction rate constant, both per held molecule. t is the time since the surface was empty, and th is the coverage at time t.

The steady coverage is a/(a + d + r). The quasi-equilibrium coverage, which leaves out the reaction, is a/(a + d). It exceeds the steady coverage by the relative error r/(a + d), taken with the steady coverage as reference.
-/

open Real

namespace SteadyAndQuasiEquilibriumCoverageIn

/-- The coverage th = a/(a + d + r) · (1 − exp(−(a + d + r)t)) satisfies the site balance dth/dt = a(1 − th) − (d + r)th. -/
theorem coverage_from_empty_surface_satisfies_site_balance (t a d r th : ℝ) (ht : 0 < t) (ha : 0 < a) (hd : 0 < d) (hr : 0 < r)
    (eth : th = a / (a + d + r) * (1 - exp ((-(a + d + r)) * t))) :
    deriv (fun t ↦ a / (a + d + r) * (1 - exp ((-(a + d + r)) * t))) t = a * (1 - th) - (d + r) * th := by
  subst eth
  have hder : HasDerivAt (fun t ↦ a / (a + d + r) * (1 - exp ((-(a + d + r)) * t))) _ t :=
    (((hasDerivAt_id' _).const_mul (-(a + d + r))).exp.const_sub 1).const_mul (a / (a + d + r))
  rw [hder.deriv]
  field_simp
  ring

/-- The logarithmic derivative ∂ln ε/∂ln a of the relative error ε = r/(a + d) with respect to the adsorption rate per free site, at fixed d and r, is minus the quasi-equilibrium coverage. -/
theorem error_sensitivity_to_adsorption_rate_per_free_site (a d r : ℝ) (ha : 0 < a) (hd : 0 < d) (hr : 0 < r) :
    a * deriv (fun a ↦ log (r / (a + d))) a = (-a) / (a + d) := by
  have hder : HasDerivAt (fun a ↦ log (r / (a + d))) _ a :=
    ((hasDerivAt_const _ r).fun_div ((hasDerivAt_id' _).add_const d) (by positivity)).log (by positivity)
  rw [hder.deriv]
  field_simp
  ring

/-- The logarithmic derivative ∂ln ε/∂ln d of the relative error ε = r/(a + d) with respect to the desorption rate constant, at fixed a and r, is minus the quasi-equilibrium fraction of free sites. -/
theorem error_sensitivity_to_desorption_rate_constant (a d r : ℝ) (ha : 0 < a) (hd : 0 < d) (hr : 0 < r) :
    d * deriv (fun d ↦ log (r / (a + d))) d = (-d) / (a + d) := by
  have hder : HasDerivAt (fun d ↦ log (r / (a + d))) _ d :=
    ((hasDerivAt_const _ r).fun_div ((hasDerivAt_id' _).const_add a) (by positivity)).log (by positivity)
  rw [hder.deriv]
  field_simp
  ring

/-- The steady fraction of free sites exceeds the quasi-equilibrium fraction by a relative amount, with the latter as reference, equal to r/d times the steady coverage. -/
theorem relative_free_site_deviation_eq_rate_ratio_mul_steady_coverage (a d r : ℝ) (ha : 0 < a) (hd : 0 < d) (hr : 0 < r) :
    (d + r) / (a + d + r) / (d / (a + d)) - 1 = r / d * a / (a + d + r) := by
  field_simp
  ring

end SteadyAndQuasiEquilibriumCoverageIn
